import Mathlib

/-!
# Adding one spin 1/2 to a multiplet: matrix elements of Ŝ² and lowering factors

A spin 1/2, ŝ, with states α and β, is coupled to a parent multiplet with angular momentum Ĵ and spin J (ħ = 1). The total spin Ŝ = Ĵ + ŝ obeys Ŝ² = Ĵ² + ŝ² + 2Ĵzŝz + Ĵ₊ŝ₋ + Ĵ₋ŝ₊, with ŝ² = 3/4. The standard ladder rule is assumed: raising or lowering a state of spin j and projection m gives the factor √[j(j+1) − m(m±1)].

In the theorems, K is J + 1/2, so that J(J+1) = (K − 1/2)(K + 1/2), and M is the projection of the total spin. For |M| < K, the product states with this projection are u = |J, M − 1/2⟩α and v = |J, M + 1/2⟩β; they combine to total spins K and K − 1. The theorems are the algebraic identities that simplify the coefficients, stated for real K > 0 and M > 0.
-/

open Real

namespace AddingOneSpinToAMultiplet

/-- The diagonal element of Ŝ² on u, J(J+1) + 3/4 + (M − 1/2), equals K² + M. -/
theorem total_spin_squared_diagonal_on_u (K M : ℝ) (hK : 0 < K) (hM : 0 < M) :
    (K - 1 / 2) * (K + 1 / 2) + 3 / 4 + (M - 1 / 2) = K ^ 2 + M := by
  ring

/-- The diagonal element of Ŝ² on v, J(J+1) + 3/4 − (M + 1/2), equals K² − M. -/
theorem total_spin_squared_diagonal_on_v (K M : ℝ) (hK : 0 < K) (hM : 0 < M) :
    (K - 1 / 2) * (K + 1 / 2) + 3 / 4 - (M + 1 / 2) = K ^ 2 - M := by
  ring

/-- The square of the element of Ŝ² between u and v, J(J+1) − (M − 1/2)(M + 1/2), equals K² − M². -/
theorem off_diagonal_element_squared (K M : ℝ) (hK : 0 < K) (hM : 0 < M) :
    (K - 1 / 2) * (K + 1 / 2) - (M - 1 / 2) * (M + 1 / 2) = K ^ 2 - M ^ 2 := by
  ring

/-- The squared factor for lowering the parent's projection from M − 1/2 to M − 3/2, J(J+1) − (M − 1/2)(M − 3/2), equals K² − (M − 1)². -/
theorem parent_lowering_factor_squared_on_u (K M : ℝ) (hK : 0 < K) (hM : 0 < M) :
    (K - 1 / 2) * (K + 1 / 2) - (M - 1 / 2) * (M - 3 / 2) = K ^ 2 - (M - 1) ^ 2 := by
  ring

/-- For total spin K = J + 1/2, the squared factor for lowering the projection from M to M − 1, K(K + 1) − M(M − 1), equals (K + M)(K − M + 1). -/
theorem lowering_factor_squared_for_higher_spin (K M : ℝ) (hK : 0 < K) (hM : 0 < M) :
    K * (K + 1) - M * (M - 1) = (K + M) * (K - M + 1) := by
  ring

/-- For total spin K − 1 = J − 1/2, the squared factor for lowering the projection from M to M − 1, K(K − 1) − M(M − 1), equals (K + M − 1)(K − M). -/
theorem lowering_factor_squared_for_lower_spin (K M : ℝ) (hK : 0 < K) (hM : 0 < M) :
    K * (K - 1) - M * (M - 1) = (K + M - 1) * (K - M) := by
  ring

end AddingOneSpinToAMultiplet
